import Mathlib

/-!
# Launch delay and slow ramp-up of a chip with a falling price

A fab launches a chip at date ds. Good output then climbs towards the full rate Qs with time constant ta, and every good unit is sold at once. The price starts from ps at time zero and falls exponentially at rate gs; money is discounted continuously at rate rs, and ks is gs + rs. The formulas for the present value of revenue, discounted to time zero, are taken as given, both for endless sales and for sales that stop at a calendar date Ts. The rate bs is ks + 1/ta.

Where u appears, launch is at time zero and u is the time since then. There qu is the output rate and Wu the value of all later revenue in money of time u, taken as the current price times (al·qu + be·Qs), where al and be are constants in units of time.
-/

open Real

namespace LaunchDelayAndSlowRampUp

/-- For endless sales, the derivative of the present value with respect to the launch date, divided by its derivative with respect to the ramp time constant, is 1 + ks·ta. -/
theorem delay_to_ramp_cost_ratio_endless_sales (ps Qs ks ta ds : ℝ) (hps : 0 < ps) (hQs : 0 < Qs) (hks : 0 < ks) (hta : 0 < ta)
    (hds : 0 < ds)
    (hne : deriv (fun ta ↦ ps * Qs * exp ((-ks) * ds) / (ks * (1 + ks * ta))) ta ≠ 0) :
    deriv (fun ds ↦ ps * Qs * exp ((-ks) * ds) / (ks * (1 + ks * ta))) ds / deriv (fun ta ↦ ps * Qs * exp ((-ks) * ds) / (ks * (1 + ks * ta))) ta = 1 + ks * ta := by
  have hder1 : HasDerivAt (fun ds ↦ ps * Qs * exp ((-ks) * ds) / (ks * (1 + ks * ta))) _ ds :=
    (((hasDerivAt_id' _).const_mul (-ks)).exp.const_mul (ps * Qs)).div_const (ks * (1 + ks * ta))
  have hder2 : HasDerivAt (fun ta ↦ ps * Qs * exp ((-ks) * ds) / (ks * (1 + ks * ta))) _ ta :=
    (hasDerivAt_const _ (ps * Qs * exp ((-ks) * ds))).fun_div ((((hasDerivAt_id' _).const_mul ks).const_add 1).const_mul ks) (by positivity)
  rw [hder1.deriv, hder2.deriv]
  field_simp
  ring

/-- The value of the remaining revenue changes at a rate equal to the discount rate times that value, minus the current revenue rate. -/
theorem remaining_value_satisfies_balance (ps Qs gs rs ta u al be qu Wu : ℝ) (hps : 0 < ps) (hQs : 0 < Qs) (hgs : 0 < gs)
    (hrs : 0 < rs) (hta : 0 < ta) (hu : 0 < u) (eal : al = ta / (1 + (gs + rs) * ta))
    (ebe : be = 1 / ((gs + rs) * (1 + (gs + rs) * ta)))
    (equ : qu = Qs * (1 - exp ((-u) / ta)))
    (eWu : Wu = ps * exp ((-gs) * u) * (al * qu + be * Qs)) :
    deriv (fun u ↦ ps * exp ((-gs) * u) * (ta / (1 + (gs + rs) * ta) * (Qs * (1 - exp ((-u) / ta))) + 1 / ((gs + rs) * (1 + (gs + rs) * ta)) * Qs)) u = rs * Wu - ps * exp ((-gs) * u) * qu := by
  subst eWu equ ebe eal
  have hder : HasDerivAt (fun u ↦ ps * exp ((-gs) * u) * (ta / (1 + (gs + rs) * ta) * (Qs * (1 - exp ((-u) / ta))) + 1 / ((gs + rs) * (1 + (gs + rs) * ta)) * Qs)) _ u :=
    (((hasDerivAt_id' _).const_mul (-gs)).exp.const_mul ps).fun_mul ((((((hasDerivAt_id' _).fun_neg.div_const ta).exp.const_sub 1).const_mul Qs).const_mul (ta / (1 + (gs + rs) * ta))).add_const (1 / ((gs + rs) * (1 + (gs + rs) * ta)) * Qs))
  rw [hder.deriv]
  field_simp
  ring

/-- With the end date of sales held fixed, the present value lost per unit of added launch delay is ps·Qs·exp(−ks·ds)·(1 − exp(−bs·(Ts − ds)))/(1 + ks·ta). -/
theorem marginal_delay_cost_fixed_end_date (ps Qs ks ta ds Ts bs : ℝ) (hps : 0 < ps) (hQs : 0 < Qs) (hks : 0 < ks) (hta : 0 < ta)
    (hds : 0 < ds) (hTs : 0 < Ts) (ebs : bs = ks + 1 / ta) :
    -deriv (fun ds ↦ ps * Qs * exp ((-ks) * ds) * ((1 - exp ((-ks) * (Ts - ds))) / ks - (1 - exp ((-(ks + 1 / ta)) * (Ts - ds))) / (ks + 1 / ta))) ds = ps * Qs * exp ((-ks) * ds) * (1 - exp ((-bs) * (Ts - ds))) / (1 + ks * ta) := by
  subst ebs
  have hder : HasDerivAt (fun ds ↦ ps * Qs * exp ((-ks) * ds) * ((1 - exp ((-ks) * (Ts - ds))) / ks - (1 - exp ((-(ks + 1 / ta)) * (Ts - ds))) / (ks + 1 / ta))) _ ds :=
    (((hasDerivAt_id' _).const_mul (-ks)).exp.const_mul (ps * Qs)).fun_mul ((((((hasDerivAt_id' _).const_sub Ts).const_mul (-ks)).exp.const_sub 1).div_const ks).fun_sub (((((hasDerivAt_id' _).const_sub Ts).const_mul (-(ks + 1 / ta))).exp.const_sub 1).div_const (ks + 1 / ta)))
  rw [hder.deriv]
  field_simp
  ring

/-- With the launch date and the end date of sales held fixed, the present value lost per unit added to the ramp time constant is ps·Qs·exp(−ks·ds)·(1 − (1 + bs·(Ts − ds))·exp(−bs·(Ts − ds)))/(1 + ks·ta)². -/
theorem marginal_ramp_cost_fixed_end_date (ps Qs ks ta ds Ts bs : ℝ) (hps : 0 < ps) (hQs : 0 < Qs) (hks : 0 < ks) (hta : 0 < ta)
    (hds : 0 < ds) (hTs : 0 < Ts) (ebs : bs = ks + 1 / ta) :
    -deriv (fun ta ↦ ps * Qs * exp ((-ks) * ds) * ((1 - exp ((-ks) * (Ts - ds))) / ks - (1 - exp ((-(ks + 1 / ta)) * (Ts - ds))) / (ks + 1 / ta))) ta = ps * Qs * exp ((-ks) * ds) * (1 - (1 + bs * (Ts - ds)) * exp ((-bs) * (Ts - ds))) / (1 + ks * ta) ^ 2 := by
  subst ebs
  have hder : HasDerivAt (fun ta ↦ ps * Qs * exp ((-ks) * ds) * ((1 - exp ((-ks) * (Ts - ds))) / ks - (1 - exp ((-(ks + 1 / ta)) * (Ts - ds))) / (ks + 1 / ta))) _ ta :=
    (((((((hasDerivAt_const _ 1).fun_div (hasDerivAt_id' _) (by positivity)).const_add ks).fun_neg.mul_const (Ts - ds)).exp.const_sub 1).fun_div (((hasDerivAt_const _ 1).fun_div (hasDerivAt_id' _) (by positivity)).const_add ks) (by positivity)).const_sub ((1 - exp ((-ks) * (Ts - ds))) / ks)).const_mul (ps * Qs * exp ((-ks) * ds))
  rw [hder.deriv]
  field_simp
  ring

end LaunchDelayAndSlowRampUp
